import Mathlib

/-!
# CMOS inverter: reflection of the transfer branches and overdrives at the lower unity-gain point

A static, unloaded CMOS inverter obeys the long-channel square law, without channel-length modulation or subthreshold current. Vd is the supply voltage, Vt the threshold magnitude of both transistors, and Ds = Vd − 2Vt. L = ln r, where r = kₙ/kₚ is the nMOS-to-pMOS strength ratio. At input voltage w, the nMOS overdrive is x = w − Vt and the pMOS overdrive is y = Vd − w − Vt.

The branches of the transfer curve are taken as given: the upper is f₊(w; r) = w + Vt + √(y² − r·x²), and the lower, whose value is called fl, is f₋(w; r) = w − Vt − √(x² − y²/r). Also given is aS = Vd/2 − Ds/8, the lower input voltage at which the symmetric inverter (r = 1) has slope −1.
-/

open Real

namespace CmosInverterReflectionOfTheTransfer

/-- The lower-branch expression is the reflection of the upper-branch expression with the strength ratio inverted: f₋(w; r) = Vd − f₊(Vd − w; 1/r), where 1/r = exp(−L). -/
theorem lower_branch_is_reflection_of_upper_branch (w Vd Vt L fl : ℝ) (hw : 0 < w) (hVd : 0 < Vd) (hVt : 0 < Vt) (hL : 0 < L)
    (efl : fl = w - Vt - √((w - Vt) ^ 2 - exp (-L) * (Vd - w - Vt) ^ 2)) :
    fl = Vd - (Vd - w + Vt + √((Vd - (Vd - w) - Vt) ^ 2 - exp (-L) * (Vd - w - Vt) ^ 2)) := by
  subst efl
  ring

/-- At the input aS = Vd/2 − Ds/8 of the symmetric inverter, the nMOS overdrive aS − Vt equals 3Ds/8. -/
theorem nmos_overdrive_at_lower_unity_gain_point (Vd Vt Ds aS : ℝ) (hVd : 0 < Vd) (hVt : 0 < Vt) (eDs : Ds = Vd - 2 * Vt)
    (eaS : aS = Vd / 2 - Ds / 8) :
    aS - Vt = 3 * Ds / 8 := by
  subst eaS eDs
  ring

/-- At the input aS = Vd/2 − Ds/8 of the symmetric inverter, the pMOS overdrive Vd − aS − Vt equals 5Ds/8. -/
theorem pmos_overdrive_at_lower_unity_gain_point (Vd Vt Ds aS : ℝ) (hVd : 0 < Vd) (hVt : 0 < Vt) (eDs : Ds = Vd - 2 * Vt)
    (eaS : aS = Vd / 2 - Ds / 8) :
    Vd - aS - Vt = 5 * Ds / 8 := by
  subst eaS eDs
  ring

end CmosInverterReflectionOfTheTransfer
